import Mathlib

/-!
# Microcanonical kinetic-energy fluctuations and the heat capacity

N classical particles in a fixed volume have the heat capacity C_V = C_K + C_U, the sum of kinetic and potential parts. With Boltzmann's constant k, C_K = nn·k, where nn = 3N/2. If the configurational density of states is proportional to U^(mm−1), with U the potential energy, then C_U = mm·k.

At temperature T the canonical variance of the kinetic energy is nn·(kT)². The Lebowitz–Percus–Verlet formula, taken here as a premise, gives the microcanonical variance at the corresponding energy as nn·(kT)²·(1 − C_K/C_V), to leading order in N. The symbol rr denotes the ratio of the microcanonical to the canonical variance of the kinetic energy, so that C_V/C_K = 1/(1 − rr) at this order.
-/

open Real

namespace MicrocanonicalKineticEnergyFluctuationsAndThe

/-- For positive nn and mm, the leading-order expression nn·(1 − nn/(nn + mm)) for the microcanonical variance of the kinetic energy, in units of (kT)², equals nn·mm/(nn + mm). -/
theorem leading_order_kinetic_variance_for_power_law_density_of_states (nn mm : ℝ) (hnn : 0 < nn) (hmm : 0 < mm) :
    nn * (1 - nn / (nn + mm)) = nn * mm / (nn + mm) := by
  field_simp
  ring

/-- For rr > 0 and rr ≠ 1, rr·(1 − rr) times the derivative of 1/(1 − rr) with respect to rr equals rr/(1 − rr). For the leading-order heat capacity C_V = C_K/(1 − rr), with rr < 1 and C_K fixed, this quantity is d ln C_V/d ln rr. -/
theorem derivative_of_log_heat_capacity_by_log_variance_ratio (rr : ℝ) (hrr : 0 < rr) (hne : 1 - rr ≠ 0) :
    rr * (1 - rr) * deriv (fun rr ↦ 1 / (1 - rr)) rr = rr / (1 - rr) := by
  have hder : HasDerivAt (fun rr ↦ 1 / (1 - rr)) _ rr :=
    (hasDerivAt_const _ 1).fun_div ((hasDerivAt_id' _).const_sub 1) hne
  rw [hder.deriv]
  field_simp
  ring

end MicrocanonicalKineticEnergyFluctuationsAndThe
